import Mathlib

/-!
# Noise spectra and step response of a two-stage hydrogen sensor

A model hydrogen sensor consists of two linear first-order stages in series, each of unit gain at zero frequency. The sensing layer has time constant a, and the electronic filter has time constant b. Both are positive, and a ≠ b.

Stationary white noise enters ahead of both stages. At angular frequency w, the stages divide the noise power by 1 + w²a² and 1 + w²b². The noise spectrum of the reading is thus proportional to 1/((1 + w²a²)(1 + w²b²)), and that of its time derivative carries an extra factor w².

After a sudden, lasting rise in the hydrogen mole fraction, the noise-free rise of the reading, as a fraction of the hydrogen rise, is taken to be the step response g(z) = 1 − (a·exp(−z/a) − b·exp(−z/b))/(a − b), where z is the time since the rise.
-/

open Real

namespace NoiseSpectraAndStepResponseOf

/-- The factor 1/((1 + w²a²)(1 + w²b²)) in the noise spectrum of the reading equals the difference a²/(1 + w²a²) − b²/(1 + w²b²) divided by a² − b². -/
theorem reading_spectrum_partial_fractions (a b w : ℝ) (ha : 0 < a) (hb : 0 < b)
    (hne : (1 + w ^ 2 * a ^ 2) * (1 + w ^ 2 * b ^ 2) ≠ 0) (hne1 : a ^ 2 - b ^ 2 ≠ 0)
    (hne2 : 1 + w ^ 2 * a ^ 2 ≠ 0) (hne3 : 1 + w ^ 2 * b ^ 2 ≠ 0) :
    1 / ((1 + w ^ 2 * a ^ 2) * (1 + w ^ 2 * b ^ 2)) = (a ^ 2 / (1 + w ^ 2 * a ^ 2) - b ^ 2 / (1 + w ^ 2 * b ^ 2)) / (a ^ 2 - b ^ 2) := by
  field_simp
  ring

/-- The factor w²/((1 + w²a²)(1 + w²b²)) in the noise spectrum of the reading's time derivative equals the difference 1/(1 + w²b²) − 1/(1 + w²a²) divided by a² − b². -/
theorem slope_spectrum_partial_fractions (a b w : ℝ) (ha : 0 < a) (hb : 0 < b)
    (hne : (1 + w ^ 2 * a ^ 2) * (1 + w ^ 2 * b ^ 2) ≠ 0) (hne1 : a ^ 2 - b ^ 2 ≠ 0)
    (hne2 : 1 + w ^ 2 * b ^ 2 ≠ 0) (hne3 : 1 + w ^ 2 * a ^ 2 ≠ 0) :
    w ^ 2 / ((1 + w ^ 2 * a ^ 2) * (1 + w ^ 2 * b ^ 2)) = (1 / (1 + w ^ 2 * b ^ 2) - 1 / (1 + w ^ 2 * a ^ 2)) / (a ^ 2 - b ^ 2) := by
  field_simp
  ring

/-- The derivative of the step response g with respect to the time z vanishes at z = 0. -/
theorem step_response_initial_slope_zero (a b : ℝ) (ha : 0 < a) (hb : 0 < b) (hne : a - b ≠ 0) :
    deriv (fun z ↦ 1 - (a * exp ((-z) / a) - b * exp ((-z) / b)) / (a - b)) 0 = 0 := by
  have hder : HasDerivAt (fun z ↦ 1 - (a * exp ((-z) / a) - b * exp ((-z) / b)) / (a - b)) _ 0 :=
    (((((hasDerivAt_id' _).fun_neg.div_const a).exp.const_mul a).fun_sub (((hasDerivAt_id' _).fun_neg.div_const b).exp.const_mul b)).div_const (a - b)).const_sub 1
  rw [hder.deriv]
  field_simp
  ring

/-- At any time z > 0, the derivative of the step response g with respect to z is (exp(−z/a) − exp(−z/b))/(a − b). -/
theorem step_response_time_derivative (a b z : ℝ) (ha : 0 < a) (hb : 0 < b) (hz : 0 < z) (hne : a - b ≠ 0) :
    deriv (fun z ↦ 1 - (a * exp ((-z) / a) - b * exp ((-z) / b)) / (a - b)) z = (exp ((-z) / a) - exp ((-z) / b)) / (a - b) := by
  have hder : HasDerivAt (fun z ↦ 1 - (a * exp ((-z) / a) - b * exp ((-z) / b)) / (a - b)) _ z :=
    (((((hasDerivAt_id' _).fun_neg.div_const a).exp.const_mul a).fun_sub (((hasDerivAt_id' _).fun_neg.div_const b).exp.const_mul b)).div_const (a - b)).const_sub 1
  rw [hder.deriv]
  field_simp
  ring

end NoiseSpectraAndStepResponseOf
